import Mathlib

/-!
# Half-range nonuniformity of gate linewidths: field count and trim etch

A polysilicon gate linewidth is measured once in each of n ≥ 2 exposure fields of a wafer. The readings are modeled as independent and normal, with known mean μ and standard deviation σ. The half-range nonuniformity U = (max − min)/(2μ) has expectation E[U] = (σ/μ)·E[M], where M is the largest of n independent standard normal variables.

Jensen's inequality gives E[M] ≤ L/t + t/2, where L = ln n and t > 0 is a free parameter. The first two theorems concern this bound at t = √(2L).

A trim etch narrows every gate by the same length, which leaves the range unchanged and lowers the mean. In the last theorem, a is the mean linewidth μ before the trim and y is the length removed, so the trim multiplies E[U] by a/(a − y).
-/

open Real

namespace HalfRangeNonuniformityOfGateLinewidths

/-- For L = ln n > 0, the term L/t of the bound on the expected maximum has derivative −1/2 with respect to t at t = √(2L). -/
theorem log_term_of_bound_has_slope_neg_half (L : ℝ) (hL : 0 < L) :
    deriv (fun t ↦ L / t) (√(2 * L)) = (-1) / 2 := by
  have hder : HasDerivAt (fun t ↦ L / t) _ (√(2 * L)) :=
    (hasDerivAt_const _ L).fun_div (hasDerivAt_id' _) (by positivity)
  rw [hder.deriv]
  field_simp
  rw [Real.sq_sqrt (by positivity)]
  ring

/-- For L = ln n > 0, the bound L/t + t/2 on the expected maximum takes the value √(2L) at t = √(2L). -/
theorem expected_max_bound_value_at_sqrt_two_log (L : ℝ) (hL : 0 < L) :
    L / √(2 * L) + √(2 * L) / 2 = √(2 * L) := by
  field_simp
  rw [Real.sq_sqrt (by positivity)]
  ring

/-- For a mean linewidth a > 0, the trim factor a/(a − y) has derivative 1/a with respect to the removed length y at y = 0. -/
theorem trim_factor_slope_at_zero_is_inverse_mean (a : ℝ) (ha : 0 < a) (hne : a - 0 ≠ 0) :
    deriv (fun y ↦ a / (a - y)) 0 = 1 / a := by
  have hder : HasDerivAt (fun y ↦ a / (a - y)) _ 0 :=
    (hasDerivAt_const _ a).fun_div ((hasDerivAt_id' _).const_sub a) (by positivity)
  rw [hder.deriv]
  field_simp
  ring

end HalfRangeNonuniformityOfGateLinewidths
